import Mathlib

/-!
# Surface free energy lines of GaAs phases versus the As chemical potential

A GaAs slab is in equilibrium with bulk GaAs, so the Ga and As chemical potentials add up to gb, the bulk free energy per formula unit. Per surface cell, the slab has free energy Fs and holds nga Ga atoms and nas As atoms. The As chemical potential is m, so that of Ga is gb − m.

Let δμ be the As chemical potential measured from bulk As. At fixed temperature, surface phases i and j are taken to have surface free energies per area γᵢ(δμ) = gi − Gi·δμ and γⱼ(δμ) = gj − Gj·δμ. The constants gi and gj are their values at δμ = 0, and the constants Gi and Gj are the excesses of As over Ga per area. The symbols x and y are two values of δμ.
-/

open Real

namespace SurfaceFreeEnergyLinesOfGaas

/-- With the Ga chemical potential equal to gb − m, the slab free energy minus the chemical potentials of all its atoms equals Fs minus the free energy of nga bulk formula units, minus the As excess nas − nga times m. -/
theorem slab_grand_potential_in_terms_of_as_excess (Fs nga nas gb m : ℝ) :
    Fs - nga * (gb - m) - nas * m = Fs - nga * gb - (nas - nga) * m := by
  ring

/-- Two phases with different As excesses have equal surface free energies at δμ = (gj − gi)/(Gj − Gi). -/
theorem surface_free_energies_equal_at_crossing (gi gj Gi Gj : ℝ) (hne : Gj - Gi ≠ 0) :
    gi - Gi * (gj - gi) / (Gj - Gi) = gj - Gj * (gj - gi) / (Gj - Gi) := by
  field_simp
  ring

/-- In the sum of the surface free energy differences γᵢ(x) − γⱼ(x) and γⱼ(y) − γᵢ(y), the intercepts gi and gj cancel, leaving −(Gj − Gi)(y − x). -/
theorem sum_of_energy_differences_independent_of_intercepts (x y gi gj Gi Gj : ℝ) :
    gi - Gi * x + (gj - Gj * y) - (gj - Gj * x) - (gi - Gi * y) = (-(Gj - Gi)) * (y - x) := by
  ring

end SurfaceFreeEnergyLinesOfGaas
